import Mathlib

/-!
# Quadratic Stark shift in an infinite square well

A nonrelativistic particle of mass ms moves between impenetrable walls at x = ±Ls/2, so Ls is the well width. Its potential energy is Fs·x, where Fs is the magnitude of a uniform force; hb is ħ. The energy unit is E_L = hb²/(2·ms·Ls²), and the dimensionless field strength is f = 2·ms·Fs·Ls³/hb². At zero field, level n has the dimensionless wave number k = nπ and energy k²·E_L. Its Stark shift to second order is η₂·f²·E_L.

With u = x/Ls + 1/2 and y = u − 1/2, perturbation theory gives η₂ = J₁/(4k²) + J₂/(4k), where

J₁ = ∫₀¹ 2y² sin²(ku) du = 1/12 − 1/(2k²),
J₂ = ∫₀¹ y·u(1−u) sin(2ku) du = −3/(4k³).

These expressions are taken as given. The theorems verify the algebra that combines them and restores the units.
-/

open Real

namespace QuadraticStarkShiftInAnInfinite

/-- For k > 0, the contributions J₁/(4k²) and J₂/(4k) to the second-order energy coefficient, with J₁ = 1/12 − 1/(2k²) and J₂ = −3/(4k³), add up to (1 − 15/k²)/(48k²). -/
theorem second_order_contributions_sum (k : ℝ) (hk : 0 < k) :
    (1 / 12 - 1 / (2 * k ^ 2)) / (4 * k ^ 2) + (-3) / (4 * k ^ 3) / (4 * k) = (1 - 15 / k ^ 2) / (48 * k ^ 2) := by
  ring

/-- For positive hb, ms, Fs, Ls and n, the quadratic shift E_L·f²·η₂, with η₂ = (1 − 15/k²)/(48k²) and k = nπ, equals ms·Fs²·Ls⁴/(24π²·n²·hb²) · (1 − 15/(n²π²)). -/
theorem quadratic_stark_shift_in_physical_units (hb ms Fs Ls n : ℝ) (hhb : 0 < hb) (hms : 0 < ms) (hFs : 0 < Fs) (hLs : 0 < Ls)
    (hn : 0 < n) :
    hb ^ 2 / (2 * ms * Ls ^ 2) * (2 * ms * Fs * Ls ^ 3 / hb ^ 2) ^ 2 * (1 - 15 / (n * π) ^ 2) / (48 * (n * π) ^ 2) = ms * Fs ^ 2 * Ls ^ 4 / (24 * π ^ 2 * n ^ 2 * hb ^ 2) * (1 - 15 / (n ^ 2 * π ^ 2)) := by
  field_simp
  ring

end QuadraticStarkShiftInAnInfinite
